import Mathlib

/-!
# Debye–Hückel capacitance of spherical and slit-shaped electrodes

A conducting electrode at uniform potential borders an electrolyte of point ions in a medium of uniform permittivity. The ions follow the mean-field Boltzmann law, in equilibrium with a neutral reservoir at zero potential. Cations of valence z1 and anions of valence −z2 have the reservoir number densities m1 and m2, and y = eφ/(k_BT) is the reduced potential, with e the elementary charge.

For small potentials the linearised Poisson–Boltzmann equation holds, and k is the inverse Debye length. The radius a is that of a metal sphere with electrolyte outside or of a spherical cavity with electrolyte inside, and r is the distance from the centre. A slit has half-width w, and x is the distance from its midplane. Potential profiles are relative to the wall potential. In the cavity and the slit, their slope at the wall is the capacitance per area divided by the permittivity.
-/

open Real

namespace DebyeHCkelCapacitanceOfSpherical

/-- The derivative of the ionic charge density, in units of e, with respect to the reduced potential y is −(z1²·m1 + z2²·m2) at y = 0. -/
theorem deriv_charge_density_at_zero_potential (z1 z2 m1 m2 : ℝ) (hz1 : 0 < z1) (hz2 : 0 < z2) (hm1 : 0 < m1) (hm2 : 0 < m2) :
    deriv (fun y ↦ z1 * m1 * exp ((-z1) * y) - z2 * m2 * exp (z2 * y)) 0 = -(z1 ^ 2 * m1 + z2 ^ 2 * m2) := by
  have hder : HasDerivAt (fun y ↦ z1 * m1 * exp ((-z1) * y) - z2 * m2 * exp (z2 * y)) _ 0 :=
    (((hasDerivAt_id' _).const_mul (-z1)).exp.const_mul (z1 * m1)).fun_sub (((hasDerivAt_id' _).const_mul z2).exp.const_mul (z2 * m2))
  rw [hder.deriv]
  simp
  ring

/-- Two concentric conducting spheres one Debye length apart, the inner one of radius a, have the same capacitance as a single sphere of radius a in the electrolyte, 4πa²(k + 1/a) times the permittivity. -/
theorem concentric_sphere_capacitance_eq_debye_huckel (a k : ℝ) (ha : 0 < a) (hk : 0 < k) :
    4 * π * a * (a + 1 / k) / (1 / k) = 4 * π * a ^ 2 * (k + 1 / a) := by
  field_simp

/-- In a slit, the relative potential cosh(kx)/cosh(kw) has the slope k·tanh(kw) at the wall x = w. -/
theorem slit_potential_slope_at_wall (k w : ℝ) (hk : 0 < k) (hw : 0 < w) :
    deriv (fun x ↦ cosh (k * x) / cosh (k * w)) w = k * tanh (k * w) := by
  have hder : HasDerivAt (fun x ↦ cosh (k * x) / cosh (k * w)) _ w :=
    ((hasDerivAt_id' _).const_mul k).cosh.div_const (cosh (k * w))
  rw [hder.deriv]
  rw [Real.tanh_eq_sinh_div_cosh]
  field_simp

/-- In a spherical cavity, the relative potential a·sinh(kr)/(r·sinh(ka)) has the radial slope k·coth(ka) − 1/a at the wall r = a. -/
theorem spherical_cavity_potential_slope_at_wall (a k : ℝ) (ha : 0 < a) (hk : 0 < k) :
    deriv (fun r ↦ a * sinh (k * r) / (r * sinh (k * a))) a = k / tanh (k * a) - 1 / a := by
  have hder : HasDerivAt (fun r ↦ a * sinh (k * r) / (r * sinh (k * a))) _ a :=
    (((hasDerivAt_id' _).const_mul k).sinh.const_mul a).fun_div ((hasDerivAt_id' _).mul_const (sinh (k * a))) (by positivity)
  rw [hder.deriv]
  rw [Real.tanh_eq_sinh_div_cosh]
  field_simp

end DebyeHCkelCapacitanceOfSpherical
